import Mathlib

/-!
# The symmetric lattice gas as an Ising ferromagnet and its zero-field chemical potential

Liquid–vapour coexistence is modelled by a lattice gas. Each site has zs neighbours and holds at most one molecule; each neighbouring pair of molecules has energy −es, with es > 0. The occupations of two neighbouring sites are (1 + s1)/2 and (1 + s2)/2, with spins s1, s2 = ±1. Ts is the temperature, ks is Boltzmann's constant, qs is the partition function of one molecule, and log is the natural logarithm. With μ the chemical potential per molecule, mue = μ + ks·Ts·log qs is the effective chemical potential. Each site's chemical-potential term is shared equally among its zs bonds. In spin variables the model is an Ising ferromagnet in the field mue/2 + zs·es/4. That coexistence requires zero field (the Lee–Yang theorem) is taken as a premise. The theorems check the algebra of this mapping.
-/

open Real

namespace TheSymmetricLatticeGasAsAn

/-- The pair energy of one bond, minus the bond's share of the chemical-potential terms of its two sites, equals an Ising bond term with coupling es/4, plus the bond's share of the two spins' energy in the field mue/2 + zs·es/4, plus the constant −es/4 − mue/zs. -/
theorem lattice_gas_bond_term_in_ising_form (zs es s1 s2 mue : ℝ) (hzs : 0 < zs) (hes : 0 < es) :
    (-es) * (1 + s1) * (1 + s2) / 4 - mue / zs * ((1 + s1) / 2 + (1 + s2) / 2) = (-es) * s1 * s2 / 4 - (mue / 2 + zs * es / 4) * (s1 + s2) / zs - es / 4 - mue / zs := by
  field_simp
  ring

/-- At the chemical potential μ = −zs·es/2 − ks·Ts·log qs, the Ising field (μ + ks·Ts·log qs)/2 + zs·es/4 is zero. -/
theorem ising_field_vanishes_at_coexistence_chemical_potential (Ts ks zs es qs : ℝ) (hTs : 0 < Ts) (hks : 0 < ks) (hzs : 0 < zs) (hes : 0 < es)
    (hqs : 0 < qs) :
    ((-zs) * es / 2 - ks * Ts * log qs + ks * Ts * log qs) / 2 + zs * es / 4 = 0 := by
  ring

end TheSymmetricLatticeGasAsAn
